import Mathlib

/-!
# Elastic constants of a cubic crystal and the direction dependence of Young's modulus

A cubic crystal, with axes along the cube edges, is under small uniform strain and obeys Hooke's law. In Voigt notation, x1, x2, x3 are the normal strains ε₁₁, ε₂₂, ε₃₃, and x4, x5, x6 are the doubled shear strains 2ε₂₃, 2ε₃₁, 2ε₁₂. The stiffnesses c11, c12, c44 are all assumed positive here. The energy density is

w = c11(x1² + x2² + x3²)/2 + c12(x1·x2 + x2·x3 + x3·x1) + c44(x4² + x5² + x6²)/2.

The compliances s11, s12, s44 have expressions in the stiffnesses that are taken as hypotheses. The Zener ratio is az = 2·c44/(c11 − c12). Young's modulus E along a unit vector n obeys 1/E = s11 − 2(s11 − s12 − s44/2)J, where J = n₁²n₂² + n₂²n₃² + n₃²n₁². For n in the plane n₁ = n₂, t denotes n₃. The linear compressibility is s11 + 2·s12.
-/

open Real

namespace ElasticConstantsOfACubicCrystal

/-- The derivative of the energy density with respect to the normal strain x1, which is the normal stress σ₁, equals (c11 − c12)·x1 + c12·(x1 + x2 + x3). -/
theorem normal_stress_from_energy_density (x1 x2 x3 x4 x5 x6 c11 c12 c44 : ℝ) (hc11 : 0 < c11) (hc12 : 0 < c12) (hc44 : 0 < c44) :
    deriv (fun x1 ↦ c11 * (x1 ^ 2 + x2 ^ 2 + x3 ^ 2) / 2 + c12 * (x1 * x2 + x2 * x3 + x3 * x1) + c44 * (x4 ^ 2 + x5 ^ 2 + x6 ^ 2) / 2) x1 = (c11 - c12) * x1 + c12 * (x1 + x2 + x3) := by
  have hder : HasDerivAt (fun x1 ↦ c11 * (x1 ^ 2 + x2 ^ 2 + x3 ^ 2) / 2 + c12 * (x1 * x2 + x2 * x3 + x3 * x1) + c44 * (x4 ^ 2 + x5 ^ 2 + x6 ^ 2) / 2) _ x1 :=
    (((((((hasDerivAt_id' _).fun_pow 2).add_const (x2 ^ 2)).add_const (x3 ^ 2)).const_mul c11).div_const 2).fun_add (((((hasDerivAt_id' _).mul_const x2).add_const (x2 * x3)).fun_add ((hasDerivAt_id' _).const_mul x3)).const_mul c12)).add_const (c44 * (x4 ^ 2 + x5 ^ 2 + x6 ^ 2) / 2)
  rw [hder.deriv]
  ring

/-- For c11 ≠ c12, the combination s11 − s12 − s44/2, which controls the direction dependence of Young's modulus, equals (az − 1)/(2·c44). -/
theorem compliance_anisotropy_in_terms_of_zener_ratio (c11 c12 c44 az s11 s12 s44 : ℝ) (hc11 : 0 < c11) (hc12 : 0 < c12) (hc44 : 0 < c44)
    (hne : c11 - c12 ≠ 0) (hne1 : (c11 - c12) * (c11 + 2 * c12) ≠ 0)
    (eaz : az = 2 * c44 / (c11 - c12))
    (es11 : s11 = (c11 + c12) / ((c11 - c12) * (c11 + 2 * c12)))
    (es12 : s12 = (-c12) / ((c11 - c12) * (c11 + 2 * c12))) (es44 : s44 = 1 / c44) :
    s11 - s12 - s44 / 2 = (az - 1) / (2 * c44) := by
  subst es44 es12 es11 eaz
  field_simp
  ring

/-- With n₃ = t > 0 and n₁² = n₂² = (1 − t²)/2 inserted, the orientation factor J expands to 1/4 + t²/2 − 3t⁴/4. -/
theorem orientation_factor_in_diagonal_plane (t : ℝ) (ht : 0 < t) :
    ((1 - t ^ 2) / 2) ^ 2 + 2 * t ^ 2 * (1 - t ^ 2) / 2 = 1 / 4 + t ^ 2 / 2 - 3 * t ^ 4 / 4 := by
  ring

/-- For c11 ≠ c12, the linear compressibility s11 + 2·s12 equals 1/(c11 + 2·c12). -/
theorem linear_compressibility_in_terms_of_stiffnesses (c11 c12 s11 s12 : ℝ) (hc11 : 0 < c11) (hc12 : 0 < c12)
    (hne : (c11 - c12) * (c11 + 2 * c12) ≠ 0)
    (es11 : s11 = (c11 + c12) / ((c11 - c12) * (c11 + 2 * c12)))
    (es12 : s12 = (-c12) / ((c11 - c12) * (c11 + 2 * c12))) :
    s11 + 2 * s12 = 1 / (c11 + 2 * c12) := by
  subst es12 es11
  grind

end ElasticConstantsOfACubicCrystal
